import Mathlib

/-!
# Screening charge and barrier-height sensitivity of a ferroelectric tunnel junction

A ferroelectric film of thickness t, relative permittivity k and uniform normal polarisation p lies between two linearly screening electrodes, with no bias or built-in potential. A1 and A2 are each electrode's screening length divided by its relative permittivity. The electrodes carry screening charges +sg and −sg per unit area.

Electrons of effective mass m tunnel elastically through the film, conserving transverse momentum, with a WKB transmission of constant prefactor. For a flat barrier of height f above the Fermi level, the exponent at normal incidence is S = g√f, where g = 2t√(2m)/ħ. At zero temperature and vanishing bias, summing over transverse momenta gives the resistance R as ln R = S − ln(1 + S) + const at fixed thickness. This expression is taken as given; log denotes the natural logarithm.
-/

open Real

namespace ScreeningChargeAndBarrierHeightSensitivity

/-- For the screening charge sg = p·t/(t + k(A1 + A2)), the combined potential drop in the two electrodes, sg(A1 + A2)/ε₀, equals the opposing drop across the film, (p − sg)t/(kε₀). The common factor 1/ε₀ is omitted in the statement. -/
theorem screening_charge_balances_potential_drops (t A1 A2 p k sg : ℝ) (ht : 0 < t) (hA1 : 0 < A1) (hA2 : 0 < A2) (hp : 0 < p) (hk : 0 < k)
    (esg : sg = p * t / (t + k * (A1 + A2))) :
    sg * (A1 + A2) = (p - sg) * t / k := by
  subst esg
  field_simp
  ring

/-- At fixed g, the derivative of S − ln(1 + S), the flat barrier's log-resistance up to a constant, with respect to the barrier height f is S/(1 + S) times g/(2√f), where S = g√f. -/
theorem deriv_log_resistance_wrt_barrier_height (f g : ℝ) (hf : 0 < f) (hg : 0 < g) :
    deriv (fun f ↦ g * √f - log (1 + g * √f)) f = g * √f / (1 + g * √f) * g / (2 * √f) := by
  have hder : HasDerivAt (fun f ↦ g * √f - log (1 + g * √f)) _ f :=
    (((hasDerivAt_id' _).sqrt (by positivity)).const_mul g).fun_sub (((((hasDerivAt_id' _).sqrt (by positivity)).const_mul g).const_add 1).log (by positivity))
  rw [hder.deriv]
  field_simp
  ring

end ScreeningChargeAndBarrierHeightSensitivity
